import Mathlib

/-!
# Field and charging of a spherical nanocrystal in an oxide

A sphere of radius Rd and absolute permittivity ed lies in an oxide of absolute permittivity eo. The far field is uniform, with magnitude Ef along +z; r is the distance from the centre, th the angle from +z. The potentials are those of the uncharged sphere, and b = (ed − eo)/(ed + 2·eo) is the coefficient of Ef·Rd³·cos th/r² in the outer one.

For charging, electrons drift antiparallel to the field, their charge in the oxide is neglected, and all that reach the sphere stay. J is the constant magnitude of the far electron current density, p = 3·ed/(ed + 2·eo) the outer pole field of the uncharged sphere divided by Ef, x the stored charge magnitude divided by its saturation value 4π·eo·Rd²·p·Ef, t the time since the uncharged start, and tau = 4·eo·Ef/J.
-/

open Real

namespace FieldAndChargingOfASpherical

/-- At the surface of the uncharged sphere, the outer potential equals the inner potential. -/
theorem potential_continuous_at_sphere_surface (Rd th Ef eo ed : ℝ) (hRd : 0 < Rd) (hth : 0 < th) (hEf : 0 < Ef) (heo : 0 < eo)
    (hed : 0 < ed) :
    (-Ef) * Rd * cos th + (ed - eo) / (ed + 2 * eo) * Ef * Rd ^ 3 * cos th / Rd ^ 2 = (-3) * eo / (ed + 2 * eo) * Ef * Rd * cos th := by
  field_simp
  ring

/-- At the surface of the uncharged sphere, permittivity times the radial derivative of the potential has the same value on the oxide side and on the inner side. -/
theorem normal_displacement_continuous_at_sphere_surface (Rd th Ef eo ed : ℝ) (hRd : 0 < Rd) (hth : 0 < th) (hEf : 0 < Ef) (heo : 0 < eo)
    (hed : 0 < ed) :
    eo * deriv (fun r ↦ (-Ef) * r * cos th + (ed - eo) / (ed + 2 * eo) * Ef * Rd ^ 3 * cos th / r ^ 2) Rd = ed * deriv (fun r ↦ (-3) * eo / (ed + 2 * eo) * Ef * r * cos th) Rd := by
  have hder1 : HasDerivAt (fun r ↦ (-Ef) * r * cos th + (ed - eo) / (ed + 2 * eo) * Ef * Rd ^ 3 * cos th / r ^ 2) _ Rd :=
    (((hasDerivAt_id' _).const_mul (-Ef)).mul_const (cos th)).fun_add ((hasDerivAt_const _ ((ed - eo) / (ed + 2 * eo) * Ef * Rd ^ 3 * cos th)).fun_div ((hasDerivAt_id' _).fun_pow 2) (by positivity))
  have hder2 : HasDerivAt (fun r ↦ (-3) * eo / (ed + 2 * eo) * Ef * r * cos th) _ Rd :=
    ((hasDerivAt_id' _).const_mul ((-3) * eo / (ed + 2 * eo) * Ef)).mul_const (cos th)
  rw [hder1.deriv, hder2.deriv]
  field_simp
  ring

/-- The negative derivative of the outer potential with respect to the polar angle, divided by r, is −Ef·sin th·(1 − b·Rd³/r³), the polar component of the field in the oxide. -/
theorem polar_field_component_from_outer_potential (r Rd th Ef eo ed b : ℝ) (hr : 0 < r) (hRd : 0 < Rd) (hth : 0 < th) (hEf : 0 < Ef)
    (heo : 0 < eo) (hed : 0 < ed) (eb : b = (ed - eo) / (ed + 2 * eo)) :
    (-deriv (fun th ↦ (-Ef) * r * cos th + (ed - eo) / (ed + 2 * eo) * Ef * Rd ^ 3 * cos th / r ^ 2) th) / r = (-Ef) * sin th * (1 - b * Rd ^ 3 / r ^ 3) := by
  subst eb
  have hder : HasDerivAt (fun th ↦ (-Ef) * r * cos th + (ed - eo) / (ed + 2 * eo) * Ef * Rd ^ 3 * cos th / r ^ 2) _ th :=
    ((hasDerivAt_id' _).cos.const_mul ((-Ef) * r)).fun_add (((hasDerivAt_id' _).cos.const_mul ((ed - eo) / (ed + 2 * eo) * Ef * Rd ^ 3)).div_const (r ^ 2))
  rw [hder.deriv]
  field_simp
  ring

/-- The charging current J·π·Rd²·p·(1 − x)² divided by the saturation charge equals (1 − x)² divided by the time constant 4·eo·Ef/J. -/
theorem charging_current_divided_by_saturation_charge (Rd Ef eo ed J x p : ℝ) (hRd : 0 < Rd) (hEf : 0 < Ef) (heo : 0 < eo) (hed : 0 < ed)
    (hJ : 0 < J) (hx : 0 < x) (ep : p = 3 * ed / (ed + 2 * eo)) :
    J * π * Rd ^ 2 * p * (1 - x) ^ 2 / (4 * π * eo * Rd ^ 2 * p * Ef) = (1 - x) ^ 2 / (4 * eo * Ef / J) := by
  subst ep
  field_simp

/-- The stored fraction x = t/(t + tau) satisfies the charging equation dx/dt = (1 − x)²/tau. -/
theorem stored_fraction_satisfies_charging_equation (t tau : ℝ) (ht : 0 < t) (htau : 0 < tau) :
    deriv (fun t ↦ t / (t + tau)) t = (1 - t / (t + tau)) ^ 2 / tau := by
  have hder : HasDerivAt (fun t ↦ t / (t + tau)) _ t :=
    (hasDerivAt_id' _).fun_div ((hasDerivAt_id' _).add_const tau) (by positivity)
  rw [hder.deriv]
  field_simp
  ring

end FieldAndChargingOfASpherical
